import Mathlib

/-!
# Langmuir uptake of a precursor in a plug-flow reactor

A precursor gas flows through a chamber at constant velocity u, without axial diffusion, and chemisorbs irreversibly on initially bare walls by Langmuir kinetics with rate constant k. The inlet concentration c₀ is constant during the dose. The wall has reactive area s per gas volume and holds Nₛ molecules per area when saturated.

The variable a = k·c₀·τ is the scaled time, with τ counted at each position from the arrival of the pulse front. The variable b = k·s·Nₛ·x/u is the scaled distance, with x measured from the inlet. Both are positive here. At the point (a, b), tf = (exp a − 1)/Df is the fraction of the wall capacity that is filled, and yf = exp a/Df is the gas concentration divided by c₀. Their common denominator is Df = exp a + exp b − 1.
-/

open Real

namespace LangmuirUptakeOfAPrecursorIn

/-- The derivative of the coverage profile with respect to scaled time a equals the relative gas concentration times the free fraction of the wall, yf·(1 − tf). -/
theorem coverage_profile_satisfies_langmuir_rate_equation (a b Df tf yf : ℝ) (ha : 0 < a) (hb : 0 < b) (hne : Df ≠ 0)
    (hne1 : exp a + exp b - 1 ≠ 0) (eDf : Df = exp a + exp b - 1)
    (etf : tf = (exp a - 1) / Df) (eyf : yf = exp a / Df) :
    deriv (fun a ↦ (exp a - 1) / (exp a + exp b - 1)) a = yf * (1 - tf) := by
  subst eyf etf eDf
  have hder : HasDerivAt (fun a ↦ (exp a - 1) / (exp a + exp b - 1)) _ a :=
    ((hasDerivAt_id' _).exp.sub_const 1).fun_div (((hasDerivAt_id' _).exp.add_const (exp b)).sub_const 1) hne1
  rw [hder.deriv]
  field_simp

/-- The derivative of the relative gas concentration with respect to scaled distance b equals −yf·(1 − tf), the negative product of that concentration and the free fraction of the wall. -/
theorem concentration_profile_satisfies_precursor_balance (a b Df tf yf : ℝ) (ha : 0 < a) (hb : 0 < b) (hne : Df ≠ 0)
    (hne1 : exp a + exp b - 1 ≠ 0) (eDf : Df = exp a + exp b - 1)
    (etf : tf = (exp a - 1) / Df) (eyf : yf = exp a / Df) :
    deriv (fun b ↦ exp a / (exp a + exp b - 1)) b = (-yf) * (1 - tf) := by
  subst eyf etf eDf
  have hder : HasDerivAt (fun b ↦ exp a / (exp a + exp b - 1)) _ b :=
    (hasDerivAt_const _ (exp a)).fun_div (((hasDerivAt_id' _).exp.const_add (exp a)).sub_const 1) hne1
  rw [hder.deriv]
  field_simp
  ring

end LangmuirUptakeOfAPrecursorIn
